import Mathlib

/-!
# Adatom density and step currents on a terrace of a growing vicinal surface

Straight, impermeable steps on vicinal Cu(100) advance downhill, along +x. A terrace of width l runs from its upper step at x = 0 to its lower step at x = l. Adatoms arrive with flux f per area and diffuse with coefficient Dif. Desorption, nucleation and step repulsion are neglected, and every step has equilibrium density ceq. The attachment lengths are dp = Dif/k₊ and dm = Dif/k₋, where k₊ and k₋ are the coefficients for attachment from the terraces ahead of and behind a step. The quasi-static adatom density obeys Dif·c″ + f = 0, with primes denoting d/dx. The theorems use the profile

c(x) = ceq + f·l·(l/2 + dm)·(dp + x)/(Dif·(l + dp + dm)) − f·x²/(2·Dif).

Jp and Jm are the currents into the steps at x = 0 and x = l. The parameters l, dp, dm, Dif, f and ceq are positive.
-/

open Real

namespace AdatomDensityAndStepCurrentsOn

/-- The density profile satisfies the attachment condition at the step at x = 0: dp·c′(0) = c(0) − ceq. -/
theorem density_satisfies_attachment_condition_at_upper_step (l dp dm Dif f ceq : ℝ) (hl : 0 < l) (hdp : 0 < dp) (hdm : 0 < dm) (hDif : 0 < Dif)
    (hf : 0 < f) (hceq : 0 < ceq) :
    dp * deriv (fun x ↦ ceq + f * l * (l / 2 + dm) / (Dif * (l + dp + dm)) * (dp + x) - f * x ^ 2 / (2 * Dif)) 0 = ceq + f * l * (l / 2 + dm) / (Dif * (l + dp + dm)) * (dp + 0) - f * 0 ^ 2 / (2 * Dif) - ceq := by
  have hder : HasDerivAt (fun x ↦ ceq + f * l * (l / 2 + dm) / (Dif * (l + dp + dm)) * (dp + x) - f * x ^ 2 / (2 * Dif)) _ 0 :=
    ((((hasDerivAt_id' _).const_add dp).const_mul (f * l * (l / 2 + dm) / (Dif * (l + dp + dm)))).const_add ceq).fun_sub ((((hasDerivAt_id' _).fun_pow 2).const_mul f).div_const (2 * Dif))
  rw [hder.deriv]
  ring

/-- The density profile satisfies the attachment condition at the step at x = l: −dm·c′(l) = c(l) − ceq. -/
theorem density_satisfies_attachment_condition_at_lower_step (l dp dm Dif f ceq : ℝ) (hl : 0 < l) (hdp : 0 < dp) (hdm : 0 < dm) (hDif : 0 < Dif)
    (hf : 0 < f) (hceq : 0 < ceq) :
    (-dm) * deriv (fun x ↦ ceq + f * l * (l / 2 + dm) / (Dif * (l + dp + dm)) * (dp + x) - f * x ^ 2 / (2 * Dif)) l = ceq + f * l * (l / 2 + dm) / (Dif * (l + dp + dm)) * (dp + l) - f * l ^ 2 / (2 * Dif) - ceq := by
  have hder : HasDerivAt (fun x ↦ ceq + f * l * (l / 2 + dm) / (Dif * (l + dp + dm)) * (dp + x) - f * x ^ 2 / (2 * Dif)) _ l :=
    ((((hasDerivAt_id' _).const_add dp).const_mul (f * l * (l / 2 + dm) / (Dif * (l + dp + dm)))).const_add ceq).fun_sub ((((hasDerivAt_id' _).fun_pow 2).const_mul f).div_const (2 * Dif))
  rw [hder.deriv]
  field_simp
  ring

/-- For this density profile, the diffusion current Dif·c′(0) into the step at x = 0 equals Jp = f·l·(l/2 + dm)/(l + dp + dm). -/
theorem diffusion_current_into_upper_step (l dp dm Dif f ceq Jp : ℝ) (hl : 0 < l) (hdp : 0 < dp) (hdm : 0 < dm) (hDif : 0 < Dif)
    (hf : 0 < f) (hceq : 0 < ceq) (eJp : Jp = f * l * (l / 2 + dm) / (l + dp + dm)) :
    Dif * deriv (fun x ↦ ceq + f * l * (l / 2 + dm) / (Dif * (l + dp + dm)) * (dp + x) - f * x ^ 2 / (2 * Dif)) 0 = Jp := by
  subst eJp
  have hder : HasDerivAt (fun x ↦ ceq + f * l * (l / 2 + dm) / (Dif * (l + dp + dm)) * (dp + x) - f * x ^ 2 / (2 * Dif)) _ 0 :=
    ((((hasDerivAt_id' _).const_add dp).const_mul (f * l * (l / 2 + dm) / (Dif * (l + dp + dm)))).const_add ceq).fun_sub ((((hasDerivAt_id' _).fun_pow 2).const_mul f).div_const (2 * Dif))
  rw [hder.deriv]
  field_simp
  ring

/-- For this density profile, the diffusion current −Dif·c′(l) into the step at x = l equals Jm = f·l·(l/2 + dp)/(l + dp + dm). -/
theorem diffusion_current_into_lower_step (l dp dm Dif f ceq Jm : ℝ) (hl : 0 < l) (hdp : 0 < dp) (hdm : 0 < dm) (hDif : 0 < Dif)
    (hf : 0 < f) (hceq : 0 < ceq) (eJm : Jm = f * l * (l / 2 + dp) / (l + dp + dm)) :
    -(Dif * deriv (fun x ↦ ceq + f * l * (l / 2 + dm) / (Dif * (l + dp + dm)) * (dp + x) - f * x ^ 2 / (2 * Dif)) l) = Jm := by
  subst eJm
  have hder : HasDerivAt (fun x ↦ ceq + f * l * (l / 2 + dm) / (Dif * (l + dp + dm)) * (dp + x) - f * x ^ 2 / (2 * Dif)) _ l :=
    ((((hasDerivAt_id' _).const_add dp).const_mul (f * l * (l / 2 + dm) / (Dif * (l + dp + dm)))).const_add ceq).fun_sub ((((hasDerivAt_id' _).fun_pow 2).const_mul f).div_const (2 * Dif))
  rw [hder.deriv]
  field_simp
  ring

end AdatomDensityAndStepCurrentsOn
